import Mathlib

/-!
# Closing and release voltages of an electrostatic relay with limited travel and adhesion

A relay's rigid plate hangs on a linear spring of stiffness ks at distance gs from a fixed gate; x is its displacement towards the gate. The vacuum gap has a uniform field, so the capacitance is es/(gs−x), where es = ε₀A and A is the plate area. W2 is the squared gate-to-plate voltage, changed quasi-statically. Electric and spring forces balance at the squared voltage V_eq(x)² = 2·ks·x·(gs−x)²/es. A contact stops the plate at travel x_c < gs and holds it with adhesion force F_a < ks·x_c. Dimensionless variables are u = x_c/gs, w = F_a/(ks·gs), p = u−w and q = w. With V₀² = 2·ks·gs³/es, the contact releases at voltage V₀(1−u)√(u−w). It closes at V_eq(x_c) for u ≤ 1/3, otherwise at the pull-in voltage V_eq(gs/3). With ideal bias, the minimum gate swing is closing minus release voltage.
-/

open Real

namespace ClosingAndReleaseVoltagesOfAn

/-- The electric force on the plate, half the squared voltage W2 times the derivative of the capacitance with respect to x, equals es·W2/(2(gs−x)²). -/
theorem electric_force_from_capacitance_derivative (x gs es W2 : ℝ) (hx : 0 < x) (hgs : 0 < gs) (hes : 0 < es) (hW2 : 0 < W2)
    (hne : gs - x ≠ 0) (hne1 : 2 * (gs - x) ^ 2 ≠ 0) :
    deriv (fun x ↦ es / (gs - x)) x * W2 / 2 = es * W2 / (2 * (gs - x) ^ 2) := by
  have hder : HasDerivAt (fun x ↦ es / (gs - x)) _ x :=
    (hasDerivAt_const _ es).fun_div ((hasDerivAt_id' _).const_sub gs) hne
  rw [hder.deriv]
  field_simp
  ring

/-- The derivative of the squared equilibrium voltage V_eq(x)² with respect to the displacement x is 2·ks·(gs−x)(gs−3x)/es. -/
theorem derivative_of_squared_equilibrium_voltage (x gs ks es : ℝ) (hx : 0 < x) (hgs : 0 < gs) (hks : 0 < ks) (hes : 0 < es) :
    deriv (fun x ↦ 2 * ks * x * (gs - x) ^ 2 / es) x = 2 * ks * (gs - x) * (gs - 3 * x) / es := by
  have hder : HasDerivAt (fun x ↦ 2 * ks * x * (gs - x) ^ 2 / es) _ x :=
    (((hasDerivAt_id' _).const_mul (2 * ks)).fun_mul (((hasDerivAt_id' _).const_sub gs).fun_pow 2)).div_const es
  rw [hder.deriv]
  ring

/-- At the displacement x = gs/3, the squared equilibrium voltage equals 8·ks·gs³/(27·es), the squared pull-in voltage. -/
theorem squared_equilibrium_voltage_at_one_third_of_gap (gs ks es : ℝ) (hgs : 0 < gs) (hks : 0 < ks) (hes : 0 < es) :
    2 * ks * (gs / 3) * (gs - gs / 3) ^ 2 / es = 8 * ks * gs ^ 3 / (27 * es) := by
  ring

/-- The net force towards the gate, electric force minus spring force, equals es/(2(gs−x)²) times the difference W2 − V_eq(x)². -/
theorem net_force_in_terms_of_equilibrium_voltage (x gs ks es W2 : ℝ) (hx : 0 < x) (hgs : 0 < gs) (hks : 0 < ks) (hes : 0 < es)
    (hW2 : 0 < W2) (hne : 2 * (gs - x) ^ 2 ≠ 0) :
    es * W2 / (2 * (gs - x) ^ 2) - ks * x = es / (2 * (gs - x) ^ 2) * (W2 - 2 * ks * x * (gs - x) ^ 2 / es) := by
  grind

/-- In units of V₀², the squared pull-in voltage 4/27 minus the squared equilibrium voltage at the contact, u(1−u)², factors as (1/3−u)²(4/3−u). -/
theorem squared_pull_in_minus_squared_contact_voltage_factorization (u : ℝ) (hu : 0 < u) :
    4 / 27 - u * (1 - u) ^ 2 = (1 / 3 - u) ^ 2 * (4 / 3 - u) := by
  ring

/-- For positive p and q, the difference √(p+q) − √p equals q/(√(p+q) + √p). This difference is the factor √u − √(u−w) in the minimum gate swing for u ≤ 1/3. -/
theorem short_travel_swing_root_difference_as_quotient (p q : ℝ) (hp : 0 < p) (hq : 0 < q) :
    √(p + q) - √p = q / (√(p + q) + √p) := by
  grind

/-- At fixed relative adhesion w, the squared release voltage in units of V₀², (1−u)²(u−w), has the derivative (1−u)(1+2w−3u) with respect to the relative travel u. -/
theorem derivative_of_squared_release_voltage_in_travel (u w : ℝ) (hu : 0 < u) (hw : 0 < w) :
    deriv (fun u ↦ (1 - u) ^ 2 * (u - w)) u = (1 - u) * (1 + 2 * w - 3 * u) := by
  have hder : HasDerivAt (fun u ↦ (1 - u) ^ 2 * (u - w)) _ u :=
    (((hasDerivAt_id' _).const_sub 1).fun_pow 2).fun_mul ((hasDerivAt_id' _).sub_const w)
  rw [hder.deriv]
  ring

/-- At the relative travel u = (1+2w)/3, the squared release voltage in units of V₀² equals (4/27)(1−w)³. -/
theorem squared_release_voltage_at_stationary_travel (w : ℝ) (hw : 0 < w) :
    (1 - (1 + 2 * w) / 3) ^ 2 * ((1 + 2 * w) / 3 - w) = 4 / 27 * (1 - w) ^ 3 := by
  ring

end ClosingAndReleaseVoltagesOfAn
